import Mathlib

/-!
# Two-function model of the supermodes of two silicon layers: algebra of the weighted orthogonality

Two parallel silicon layers in silica form a lossless, isotropic, nonmagnetic waveguide with permittivity ε(x) and cladding permittivity ε_c. A mode u(x) is E_y with weight w=1 (TE) or H_y with w=ε_c/ε (TM); κ is its cladding decay constant and k₀ the vacuum wavenumber. Approximate u=f₁+t·f₂, where fⱼ is the fundamental mode of layer j alone and t the mixing coefficient. Then M(1,t)ᵀ=κ²S(1,t)ᵀ, with symmetric matrices

Sᵢⱼ = ∫ w fᵢfⱼ dx, Mᵢⱼ = ∫ w[k₀²(ε−ε_c)fᵢfⱼ − (dfᵢ/dx)(dfⱼ/dx)] dx.

Their entries s11, s12, s22 and m11, m12, m22 are assumed positive. Define

p₂ = m12·s22−m22·s12, p₁ = m11·s22−m22·s11, p₀ = m11·s12−m12·s11.

For p₂≠0, the two roots of p₂t²+p₁t+p₀=0 give the supermodes u₊ and u₋, whose weighted overlap ∫ w u₊u₋ dx equals (p₂·s11−p₁·s12+p₀·s22)/p₂.
-/

open Real

namespace TwoFunctionModelOfTheSupermodes

/-- For positive matrix entries and t > 0, the expression (m11 + t·m12)(s12 + t·s22) − (m12 + t·m22)(s11 + t·s12), formed by eliminating κ² between the two rows of the mode equation, equals p₂t² + p₁t + p₀. -/
theorem eliminating_decay_constant_gives_quadratic_in_mixing_coefficient (m11 m12 m22 s11 s12 s22 t : ℝ) (hm11 : 0 < m11) (hm12 : 0 < m12) (hm22 : 0 < m22)
    (hs11 : 0 < s11) (hs12 : 0 < s12) (hs22 : 0 < s22) (ht : 0 < t) :
    (m11 + t * m12) * (s12 + t * s22) - (m12 + t * m22) * (s11 + t * s12) = (m12 * s22 - m22 * s12) * t ^ 2 + (m11 * s22 - m22 * s11) * t + (m11 * s12 - m12 * s11) := by
  ring

/-- For positive matrix entries, p₂·s11 + p₀·s22 = p₁·s12. That is, the numerator of the weighted overlap of the two supermodes in the two-function model is zero. -/
theorem weighted_overlap_numerator_vanishes (m11 m12 m22 s11 s12 s22 : ℝ) (hm11 : 0 < m11) (hm12 : 0 < m12) (hm22 : 0 < m22)
    (hs11 : 0 < s11) (hs12 : 0 < s12) (hs22 : 0 < s22) :
    (m12 * s22 - m22 * s12) * s11 + (m11 * s12 - m12 * s11) * s22 = (m11 * s22 - m22 * s11) * s12 := by
  ring

end TwoFunctionModelOfTheSupermodes
